import Mathlib

/-!
# Strain balance of two coherent cubic layers on a (001) substrate

Two cubic layers grow coherently on a (001) substrate of lattice constant s, sharing the in-plane lattice parameter a. Each is uniformly strained without shear, with traction-free (001) faces and an elastic energy quadratic in strain. A layer has elastic constants C11 and C12 and in-plane strain e. For layers i = 1, 2, Ai is the unstrained lattice constant, Qi the biaxial modulus, Ti the unstrained volume per unit substrate area, and Ni the number of group-III atoms per unit substrate area, with four per unstrained zinc-blende cell. The patch considered has n in-plane cells. With wi = Qi·Ti/Ai², astar is the mean of A1 and A2 weighted by w1 and w2, the value of a at which the average in-plane stress vanishes.
-/

open Real

namespace StrainBalanceOfTwoCoherentCubic

/-- With the strain along [001] equal to −2·C12·e/C11, the elastic energy density of a layer is (C11 + C12 − 2·C12²/C11)·e². -/
theorem energy_density_eq_biaxial_modulus_mul_strain_sq (C11 C12 e : ℝ) (hC11 : 0 < C11) (hC12 : 0 < C12) (he : 0 < e) :
    C11 * (2 * e ^ 2 + ((-2) * C12 * e / C11) ^ 2) / 2 + C12 * (e ^ 2 + 2 * e * ((-2) * C12 * e / C11)) = (C11 + C12 - 2 * C12 ^ 2 / C11) * e ^ 2 := by
  field_simp
  ring

/-- The biaxial modulus C11 + C12 − 2·C12²/C11 equals (C11 − C12)(C11 + 2·C12)/C11. -/
theorem biaxial_modulus_factorisation (C11 C12 : ℝ) (hC11 : 0 < C11) (hC12 : 0 < C12) :
    C11 + C12 - 2 * C12 ^ 2 / C11 = (C11 - C12) * (C11 + 2 * C12) / C11 := by
  field_simp
  ring

/-- The derivative of the patch's elastic energy with respect to a, taken at a = s and divided by 2·n·s, is the sum over both layers of Qi·Ti·(s/Ai − 1)·s/Ai. This quotient is the force per unit edge length exerted by the two layers. -/
theorem edge_force_from_energy_derivative (s n A1 A2 Q1 Q2 T1 T2 : ℝ) (hs : 0 < s) (hn : 0 < n) (hA1 : 0 < A1) (hA2 : 0 < A2)
    (hQ1 : 0 < Q1) (hQ2 : 0 < Q2) (hT1 : 0 < T1) (hT2 : 0 < T2) :
    deriv (fun a ↦ n * s ^ 2 * (Q1 * T1 * (a / A1 - 1) ^ 2 + Q2 * T2 * (a / A2 - 1) ^ 2)) s / (2 * n * s) = Q1 * T1 * (s / A1 - 1) * s / A1 + Q2 * T2 * (s / A2 - 1) * s / A2 := by
  have hder : HasDerivAt (fun a ↦ n * s ^ 2 * (Q1 * T1 * (a / A1 - 1) ^ 2 + Q2 * T2 * (a / A2 - 1) ^ 2)) _ s :=
    ((((((hasDerivAt_id' _).div_const A1).sub_const 1).fun_pow 2).const_mul (Q1 * T1)).fun_add (((((hasDerivAt_id' _).div_const A2).sub_const 1).fun_pow 2).const_mul (Q2 * T2))).const_mul (n * s ^ 2)
  rw [hder.deriv]
  grind

/-- At the in-plane lattice parameter astar, the elastic energy per unit substrate area is w1·w2/(w1 + w2)·(A1 − A2)². -/
theorem elastic_energy_at_strain_balance (s n A1 A2 Q1 Q2 T1 T2 astar w1 w2 : ℝ) (hs : 0 < s) (hn : 0 < n) (hA1 : 0 < A1)
    (hA2 : 0 < A2) (hQ1 : 0 < Q1) (hQ2 : 0 < Q2) (hT1 : 0 < T1) (hT2 : 0 < T2)
    (eastar : astar = (Q1 * T1 / A1 + Q2 * T2 / A2) / (Q1 * T1 / A1 ^ 2 + Q2 * T2 / A2 ^ 2))
    (ew1 : w1 = Q1 * T1 / A1 ^ 2) (ew2 : w2 = Q2 * T2 / A2 ^ 2) :
    n * s ^ 2 * (Q1 * T1 * (astar / A1 - 1) ^ 2 + Q2 * T2 * (astar / A2 - 1) ^ 2) / (n * s ^ 2) = w1 * w2 / (w1 + w2) * (A1 - A2) ^ 2 := by
  subst ew2 ew1 eastar
  field_simp
  ring

/-- With Ti = Ni·Ai³/4 for each layer, the strain-balanced lattice constant becomes (Q1·N1·A1² + Q2·N2·A2²)/(Q1·N1·A1 + Q2·N2·A2). -/
theorem balanced_lattice_constant_from_atom_numbers (A1 A2 Q1 Q2 N1 N2 : ℝ) (hA1 : 0 < A1) (hA2 : 0 < A2) (hQ1 : 0 < Q1) (hQ2 : 0 < Q2)
    (hN1 : 0 < N1) (hN2 : 0 < N2) :
    (Q1 * (N1 * A1 ^ 3 / 4) / A1 + Q2 * (N2 * A2 ^ 3 / 4) / A2) / (Q1 * (N1 * A1 ^ 3 / 4) / A1 ^ 2 + Q2 * (N2 * A2 ^ 3 / 4) / A2 ^ 2) = (Q1 * N1 * A1 ^ 2 + Q2 * N2 * A2 ^ 2) / (Q1 * N1 * A1 + Q2 * N2 * A2) := by
  field_simp

end StrainBalanceOfTwoCoherentCubic
